import Mathlib

/-!
# Staircase mask edge: projections and limiting period

A thin mask has an infinite staircase edge made of straight runs of length lg and perpendicular jogs of height hh, both at wafer scale. One run and one jog form a period of length √(lg² + hh²), which lies along the mean oblique edge.

The mask is imaged with light of vacuum wavelength lm through a pupil of numerical aperture na, whose radius in spatial frequency is na/lm. The source points are spatial frequencies of magnitude at most sg·na/lm, so sg is the ratio of the source radius to the pupil radius. A staircase of period P along the mean edge gives diffraction orders whose frequencies along that edge are multiples of 1/P.
-/

open Real

namespace StaircaseMaskEdgeProjectionsAndLimiting

/-- The projected lengths of a run and a jog along the mean edge have a product equal to the square of the staircase's width normal to that edge. -/
theorem run_and_jog_projections_mul_eq_normal_width_sq (lg hh : ℝ) (hlg : 0 < lg) (hhh : 0 < hh) :
    lg ^ 2 / √(lg ^ 2 + hh ^ 2) * (hh ^ 2 / √(lg ^ 2 + hh ^ 2)) = (hh * lg / √(lg ^ 2 + hh ^ 2)) ^ 2 := by
  ring

/-- For the period P = lm/((1 + sg)·na), the first-order frequency 1/P minus the source radius sg·na/lm equals the pupil radius na/lm. -/
theorem first_order_minus_source_radius_eq_pupil_radius (sg na lm : ℝ) (hsg : 0 < sg) (hna : 0 < na) (hlm : 0 < lm) :
    1 / (lm / ((1 + sg) * na)) - sg * na / lm = na / lm := by
  field_simp
  ring

end StaircaseMaskEdgeProjectionsAndLimiting
